import Mathlib

/-!
# Apparent activation energy of electromigration failure along parallel paths

A copper line fails when a void at its cathode end, growing from zero length at a constant velocity for a given temperature, reaches a critical length. The failure rate is the reciprocal of the failure time, that is, void velocity divided by critical length. Copper leaves the void edge along parallel diffusion paths whose contributions to the rate add. Each contribution follows an Arrhenius law with a positive, temperature-independent prefactor.

Here x is 1/(k_B·T), with T the line temperature. For path i, ai is the prefactor of its contribution to the failure rate and ei its activation energy. L3 is the total failure rate of three paths at x, and m1 is the mean of their activation energies, each weighted by its path's share of L3. In the two-path case, w is the share of the second path in the total rate and 1 − w that of the first.
-/

open Real

namespace ApparentActivationEnergyOfElectromigrationFailure

/-- For three parallel paths, the negative derivative of the logarithm of the total failure rate with respect to 1/(k_B·T) equals the mean of the activation energies weighted by each path's share of the rate. -/
theorem apparent_activation_energy_eq_rate_weighted_mean (x a1 a2 a3 e1 e2 e3 L3 m1 : ℝ) (hx : 0 < x) (ha1 : 0 < a1) (ha2 : 0 < a2) (ha3 : 0 < a3)
    (he1 : 0 < e1) (he2 : 0 < e2) (he3 : 0 < e3)
    (eL3 : L3 = a1 * exp ((-e1) * x) + a2 * exp ((-e2) * x) + a3 * exp ((-e3) * x))
    (em1 : m1 = (a1 * e1 * exp ((-e1) * x) + a2 * e2 * exp ((-e2) * x) + a3 * e3 * exp ((-e3) * x)) / L3) :
    -deriv (fun x ↦ log (a1 * exp ((-e1) * x) + a2 * exp ((-e2) * x) + a3 * exp ((-e3) * x))) x = m1 := by
  subst em1 eL3
  have hder : HasDerivAt (fun x ↦ log (a1 * exp ((-e1) * x) + a2 * exp ((-e2) * x) + a3 * exp ((-e3) * x))) _ x :=
    (((((hasDerivAt_id' _).const_mul (-e1)).exp.const_mul a1).fun_add (((hasDerivAt_id' _).const_mul (-e2)).exp.const_mul a2)).fun_add (((hasDerivAt_id' _).const_mul (-e3)).exp.const_mul a3)).log (by positivity)
  rw [hder.deriv]
  ring

/-- For three parallel paths, the derivative of the first path's share of the failure rate with respect to 1/(k_B·T) is minus that share times the difference between the path's activation energy and the rate-weighted mean energy. -/
theorem deriv_first_path_share (x a1 a2 a3 e1 e2 e3 L3 m1 : ℝ) (hx : 0 < x) (ha1 : 0 < a1) (ha2 : 0 < a2) (ha3 : 0 < a3)
    (he1 : 0 < e1) (he2 : 0 < e2) (he3 : 0 < e3)
    (eL3 : L3 = a1 * exp ((-e1) * x) + a2 * exp ((-e2) * x) + a3 * exp ((-e3) * x))
    (em1 : m1 = (a1 * e1 * exp ((-e1) * x) + a2 * e2 * exp ((-e2) * x) + a3 * e3 * exp ((-e3) * x)) / L3) :
    deriv (fun x ↦ a1 * exp ((-e1) * x) / (a1 * exp ((-e1) * x) + a2 * exp ((-e2) * x) + a3 * exp ((-e3) * x))) x = (-(a1 * exp ((-e1) * x) / L3)) * (e1 - m1) := by
  subst em1 eL3
  have hder : HasDerivAt (fun x ↦ a1 * exp ((-e1) * x) / (a1 * exp ((-e1) * x) + a2 * exp ((-e2) * x) + a3 * exp ((-e3) * x))) _ x :=
    (((hasDerivAt_id' _).const_mul (-e1)).exp.const_mul a1).fun_div (((((hasDerivAt_id' _).const_mul (-e1)).exp.const_mul a1).fun_add (((hasDerivAt_id' _).const_mul (-e2)).exp.const_mul a2)).fun_add (((hasDerivAt_id' _).const_mul (-e3)).exp.const_mul a3)) (by positivity)
  rw [hder.deriv]
  field_simp
  ring

/-- For two paths, the rate-weighted variance of the activation energy equals the product of the two shares times the squared difference of the activation energies. -/
theorem two_path_activation_energy_variance (e1 e2 w : ℝ) (he1 : 0 < e1) (he2 : 0 < e2) (hw : 0 < w) :
    (1 - w) * e1 ^ 2 + w * e2 ^ 2 - ((1 - w) * e1 + w * e2) ^ 2 = w * (1 - w) * (e2 - e1) ^ 2 := by
  ring

end ApparentActivationEnergyOfElectromigrationFailure
